import Mathlib

/-!
# Skewness of printed grating width under dose noise: the cubic coefficient

A two-beam interference grating, with Gaussian blur, has a sinusoidal latent image of contrast Cs = (Imax − Imin)/(Imax + Imin) > 0. A positive-tone threshold resist prints equal lines and spaces at the nominal dose. The relative dose error δ is normal, with mean zero and small standard deviation s.

The deviation of the space width from half the pitch, divided by its slope in δ at δ = 0, expands as δ + aδ² + bδ³ + cδ⁴ + …, with a = −1, b = 1 + 1/(6Cs²) and c = −1 − 1/(2Cs²). Its skewness, equal to that of the space width, is 6as + (−10a³ + 18ab + 36c)s³ + O(s⁵). These expansions are taken as given; the theorems verify the algebra that simplifies the s³ coefficient and compares it with the leading term −6s.
-/

open Real

namespace SkewnessOfPrintedGratingWidthUnder

/-- With a = −1, b = 1 + 1/(6Cs²) and c = −1 − 1/(2Cs²), the coefficient −10a³ + 18ab + 36c of s³ in the skewness of the space width equals −44 − 21/Cs². -/
theorem space_skewness_cubic_coefficient (Cs : ℝ) (hCs : 0 < Cs) :
    10 - 18 * (1 + 1 / (6 * Cs ^ 2)) + 36 * ((-1) - 1 / (2 * Cs ^ 2)) = (-44) - 21 / Cs ^ 2 := by
  ring

/-- The magnitude 44 + 21/Cs² of the s³ coefficient of the skewness, divided by the magnitude 6 of the coefficient of s, equals 22/3 + 7/(2Cs²). -/
theorem ratio_of_cubic_to_leading_skewness_coefficient (Cs : ℝ) (hCs : 0 < Cs) :
    (44 + 21 / Cs ^ 2) / 6 = 22 / 3 + 7 / (2 * Cs ^ 2) := by
  ring

end SkewnessOfPrintedGratingWidthUnder
